import Mathlib

/-!
# Graded waveguide array: coupling profile and a supermode

Light travels along a row of M parallel, lossless, single-mode waveguides with a common propagation constant and weak nearest-neighbour coupling. The coupling between guides n and n+1 is graded as κ₀√(n(M − n)), with a common scale κ₀ > 0. In the theorems M and n are positive real numbers.

The amplitudes in the guides are collected as coefficients of the monomials √(binom(M − 1, n − 1))·x^(M−n)·y^(n−1), giving a homogeneous polynomial in two auxiliary variables x and y, taken positive here. The coupling matrix acts on this polynomial as κ₀D, where D = y ∂/∂x + x ∂/∂y. Its eigenvectors, the supermodes, are represented by (x + y)^(M−j)·(x − y)^(j−1), for j = 1, …, M. Sp is this polynomial for M = 8 and j = 3, namely (x + y)⁵(x − y)².
-/

open Real

namespace GradedWaveguideArrayCouplingProfileAnd

/-- The squared coupling in units of κ₀², n(M − n), equals M²/4 minus the square of the distance of n from M/2. -/
theorem squared_coupling_profile_complete_square (M n : ℝ) (hM : 0 < M) (hn : 0 < n) :
    n * (M - n) = M ^ 2 / 4 - (n - M / 2) ^ 2 := by
  ring

/-- For positive x and y, the operator y ∂/∂x + x ∂/∂y multiplies Sp = (x + y)⁵(x − y)², the polynomial of the third supermode of eight guides, by 8 + 1 − 2·3 = 3. -/
theorem third_supermode_of_eight_guides_has_eigenvalue_three (x y Sp : ℝ) (hx : 0 < x) (hy : 0 < y) (eSp : Sp = (x + y) ^ 5 * (x - y) ^ 2) :
    y * deriv (fun x ↦ (x + y) ^ 5 * (x - y) ^ 2) x + x * deriv (fun y ↦ (x + y) ^ 5 * (x - y) ^ 2) y = (8 + 1 - 2 * 3) * Sp := by
  subst eSp
  have hder1 : HasDerivAt (fun x ↦ (x + y) ^ 5 * (x - y) ^ 2) _ x :=
    (((hasDerivAt_id' _).add_const y).fun_pow 5).fun_mul (((hasDerivAt_id' _).sub_const y).fun_pow 2)
  have hder2 : HasDerivAt (fun y ↦ (x + y) ^ 5 * (x - y) ^ 2) _ y :=
    (((hasDerivAt_id' _).const_add x).fun_pow 5).fun_mul (((hasDerivAt_id' _).const_sub x).fun_pow 2)
  rw [hder1.deriv, hder2.deriv]
  ring

end GradedWaveguideArrayCouplingProfileAnd
